import Mathlib

/-!
# Electron transport in a transistor base with a collector barrier

Electrons cross the uniform base of a bipolar transistor in one dimension, without recombination, and leave over a thin conduction-band barrier at the collector edge. They are nondegenerate, and none return from the collector. W is the base width, x the distance from the emitter edge, D the electron diffusion coefficient, u the barrier height divided by k_BT, and v the exit velocity without a barrier, so that v·exp(−u) is the effective exit velocity. f is the steady electron particle flux per unit area, N the acceptor density, and nb the electron density at x. For a small modulation of the flux at angular frequency ω, the density amplitude obeys ñ″ = k²ñ with k² = iω/D. Here k is a positive real number in place of that complex one, and ac is the ratio of the flux amplitude at the emitter edge to that at the collector edge.
-/

open Real

namespace ElectronTransportInATransistorBase

/-- For the straight-line electron density n and the hole density p = N + n, the density gradient plus the drift term n·p′/p equals the density gradient times 1 + n/(N + n). -/
theorem diffusion_plus_drift_eq_gradient_mul_correction (x W D v u f N nb : ℝ) (hx : 0 < x) (hW : 0 < W) (hD : 0 < D) (hv : 0 < v) (hu : 0 < u)
    (hf : 0 < f) (hN : 0 < N) (hne : N + nb ≠ 0) (enb : nb = f * ((W - x) / D + exp u / v)) :
    deriv (fun x ↦ f * ((W - x) / D + exp u / v)) x + nb * deriv (fun x ↦ N + f * ((W - x) / D + exp u / v)) x / (N + nb) = deriv (fun x ↦ f * ((W - x) / D + exp u / v)) x * (1 + nb / (N + nb)) := by
  subst enb
  have hder1 : HasDerivAt (fun x ↦ f * ((W - x) / D + exp u / v)) _ x :=
    ((((hasDerivAt_id' _).const_sub W).div_const D).add_const (exp u / v)).const_mul f
  have hder2 : HasDerivAt (fun x ↦ N + f * ((W - x) / D + exp u / v)) _ x :=
    (((((hasDerivAt_id' _).const_sub W).div_const D).add_const (exp u / v)).const_mul f).const_add N
  rw [hder1.deriv, hder2.deriv]
  ring

/-- The electron density f·((W − x)/D + exp(u)/v) gives the diffusion flux f at every position x > 0. -/
theorem diffusion_flux_of_linear_profile (x W D v u f : ℝ) (hx : 0 < x) (hW : 0 < W) (hD : 0 < D) (hv : 0 < v) (hu : 0 < u)
    (hf : 0 < f) :
    (-D) * deriv (fun x ↦ f * ((W - x) / D + exp u / v)) x = f := by
  have hder : HasDerivAt (fun x ↦ f * ((W - x) / D + exp u / v)) _ x :=
    ((((hasDerivAt_id' _).const_sub W).div_const D).add_const (exp u / v)).const_mul f
  rw [hder.deriv]
  field_simp

/-- For real k > 0, the density amplitude cosh(k(W − x)) + v·exp(−u)/(Dk)·sinh(k(W − x)), relative to its value at the collector edge, gives a diffusion flux at the emitter edge which, divided by the exit flux v·exp(−u), equals cosh(kW) + (Dk·exp(u)/v)·sinh(kW). -/
theorem flux_amplitude_ratio_for_real_k (W D v u k ac : ℝ) (hW : 0 < W) (hD : 0 < D) (hv : 0 < v) (hu : 0 < u) (hk : 0 < k)
    (eac : ac = cosh (k * W) + D * k * exp u / v * sinh (k * W)) :
    (-D) * deriv (fun x ↦ cosh (k * (W - x)) + v * exp (-u) / (D * k) * sinh (k * (W - x))) 0 / (v * exp (-u)) = ac := by
  subst eac
  have hder : HasDerivAt (fun x ↦ cosh (k * (W - x)) + v * exp (-u) / (D * k) * sinh (k * (W - x))) _ 0 :=
    (((hasDerivAt_id' _).const_sub W).const_mul k).cosh.fun_add ((((hasDerivAt_id' _).const_sub W).const_mul k).sinh.const_mul (v * exp (-u) / (D * k)))
  rw [hder.deriv]
  simp only [Real.exp_add, Real.exp_sub, Real.exp_neg]
  field_simp
  ring

end ElectronTransportInATransistorBase
